import Mathlib

/-!
# The McGuire bound state of attractive bosons and its Hartree approximation

N bosons of mass m on a line attract through the contact potential g δ(xⱼ − xₖ), with g < 0. Units are ħ = m = 1. The symbol kap is |c| = m|g|/ħ² > 0, which equals |g| in these units, and n is the atom number N, treated as a positive real number. En is the energy of the McGuire ground state, taken as a premise: En = −kap²·n(n² − 1)/24. In the Hartree approximation all atoms occupy the bright soliton orbital sech(x/ξ)/√(2ξ) of width ξ. Its energy per atom, also taken as given, is 1/(6ξ²) − kap·(n − 1)/(6ξ), the kinetic term plus the interaction term. The theorems evaluate this at the width that minimises it, ξ = 2/(kap·(n − 1)), with n ≠ 1.
-/

open Real

namespace TheMcguireBoundStateOfAttractive

/-- The McGuire energy of n − 1 atoms exceeds that of n atoms by kap²·n(n − 1)/8. -/
theorem energy_cost_of_removing_one_atom (kap n En : ℝ) (hkap : 0 < kap) (hn : 0 < n)
    (eEn : En = (-kap ^ 2) * n * (n ^ 2 - 1) / 24) :
    (-kap ^ 2) * (n - 1) * ((n - 1) ^ 2 - 1) / 24 - En = kap ^ 2 * n * (n - 1) / 8 := by
  subst eEn
  ring

/-- At the width ξ = 2/(kap·(n − 1)), the total Hartree energy of n atoms in the soliton orbital is −kap²·n(n − 1)²/24. -/
theorem hartree_energy_at_soliton_width (kap n : ℝ) (hkap : 0 < kap) (hn : 0 < n) (hne : 6 * (2 / (kap * (n - 1))) ^ 2 ≠ 0)
    (hne1 : kap * (n - 1) ≠ 0) (hne2 : 6 * (2 / (kap * (n - 1))) ≠ 0) :
    n * (1 / (6 * (2 / (kap * (n - 1))) ^ 2) - kap * (n - 1) / (6 * (2 / (kap * (n - 1))))) = (-kap ^ 2) * n * (n - 1) ^ 2 / 24 := by
  field_simp
  ring

/-- The total Hartree energy at the width ξ = 2/(kap·(n − 1)), divided by the nonzero McGuire energy En, equals (n − 1)/(n + 1). -/
theorem hartree_to_mcguire_energy_ratio (kap n En : ℝ) (hkap : 0 < kap) (hn : 0 < n) (hne : En ≠ 0)
    (hne1 : 6 * (2 / (kap * (n - 1))) ^ 2 ≠ 0) (hne2 : kap * (n - 1) ≠ 0)
    (hne3 : 6 * (2 / (kap * (n - 1))) ≠ 0) (eEn : En = (-kap ^ 2) * n * (n ^ 2 - 1) / 24) :
    n * (1 / (6 * (2 / (kap * (n - 1))) ^ 2) - kap * (n - 1) / (6 * (2 / (kap * (n - 1))))) / En = (n - 1) / (n + 1) := by
  subst eEn
  grind

/-- For two atoms the McGuire energy formula gives −kap²/4. -/
theorem mcguire_energy_of_two_atoms (kap : ℝ) (hkap : 0 < kap) :
    (-kap ^ 2) * 2 * (2 ^ 2 - 1) / 24 = (-kap ^ 2) / 4 := by
  ring

end TheMcguireBoundStateOfAttractive
